import Mathlib

/-!
# Single-ion activity coefficients and the voltages of ion-selective electrodes

An ion of charge number z has the electrochemical potential mu + RT·g + z·Fa·phi. Here RT is the gas constant times temperature, Fa the Faraday constant, g = ln γ with the activity coefficient γ, phi the inner potential, and mu the standard potential plus RT ln(m/m°), with m the molality. A shift cc adds z·cc to g and −RT·cc/Fa to phi.

A calcium chloride sample, with ionic electrochemical potentials tca (Ca²⁺) and tcl (Cl⁻), is measured with ideal selective electrodes at equilibrium, each containing an AgCl-coated silver wire. K is μ(Ag) − μ(AgCl), and muin is the salt's chemical potential inside the calcium electrode.

Alternatively, the calcium electrode is read against such a wire in a chloride solution joined to the sample by a liquid junction. la is ln a(Ca²⁺) in the sample, lr is ln a(Cl⁻) in the reference solution; ps, pr are their inner potentials and cs, cr their shifts.
-/

open Real

namespace SingleIonActivityCoefficientsAndThe

/-- The electrochemical potential of a cation keeps its value when z·cc is added to the logarithm of its activity coefficient and RT·cc/Fa is subtracted from the inner potential. -/
theorem electrochemical_potential_shift_invariant (RT Fa cc g phi mu z : ℝ) (hRT : 0 < RT) (hFa : 0 < Fa) (hcc : 0 < cc) (hg : 0 < g)
    (hphi : 0 < phi) (hmu : 0 < mu) (hz : 0 < z) :
    mu + RT * (g + z * cc) + z * Fa * (phi - RT * cc / Fa) = mu + RT * g + z * Fa * phi := by
  field_simp
  ring

/-- The voltage of the calcium electrode against the chloride electrode, written with the electron potentials at the two wires, equals the salt potential tca + 2·tcl of the sample minus that of the inner solution, divided by 2·Fa. The constant K cancels. -/
theorem selective_electrode_voltage_eq_salt_potential_difference (Fa K muin tca tcl : ℝ) (hFa : 0 < Fa) (hK : 0 < K) (hmuin : 0 < muin) (htca : 0 < tca)
    (htcl : 0 < tcl) :
    (-(K + (muin - tca) / 2 - (K + tcl))) / Fa = (tca + 2 * tcl - muin) / (2 * Fa) := by
  ring

/-- The activity terms and the inner potential difference in the voltage of the calcium electrode against the reference keep their sum under separate shifts cs in the sample and cr in the reference solution. -/
theorem reference_voltage_shift_invariant (RT Fa la lr ps pr cs cr : ℝ) (hRT : 0 < RT) (hFa : 0 < Fa) (hla : 0 < la) (hlr : 0 < lr)
    (hps : 0 < ps) (hpr : 0 < pr) (hcs : 0 < cs) (hcr : 0 < cr) :
    RT / (2 * Fa) * (la + 2 * cs) + RT / Fa * (lr - cr) + (ps - RT * cs / Fa) - (pr - RT * cr / Fa) = RT / (2 * Fa) * la + RT / Fa * lr + ps - pr := by
  ring

end SingleIonActivityCoefficientsAndThe
